import Mathlib

/-!
# Ion-to-atom ratio and relative velocity in a two-temperature potassium–nitrogen plasma

A potassium-seeded nitrogen plasma has electrons at temperature T_e and heavy particles at T_h. The gas is ideal and quasineutral; potassium occurs as atoms and singly charged ions, and nitrogen stays molecular and neutral. The electron density nn then equals the ion density. The pressure is pp, and xx is the fraction of all heavy particles that are potassium atoms or ions. With k Boltzmann's constant, tv = kT_e and tw = kT_h. The potassium atom density is xx·(pp − nn·tv)/tw − nn, and rr is the ion-to-atom density ratio.

For the relative velocity of an electron and an atom, ml is the electron mass, mh the atom mass, t1 = kT_e and t2 = kT_h. Each species has a Maxwellian velocity distribution at its own temperature.
-/

open Real

namespace IonToAtomRatioAndRelative

/-- The logarithmic derivative of the ion-to-atom ratio with respect to the electron density, at fixed seed fraction, pressure and temperatures, is 1 + (1 + xx·T_e/T_h)·rr. -/
theorem ion_atom_ratio_log_deriv_electron_density (nn xx pp tw tv rr : ℝ) (hnn : 0 < nn) (hxx : 0 < xx) (hpp : 0 < pp) (htw : 0 < tw)
    (htv : 0 < tv) (hne : xx * (pp - nn * tv) / tw - nn ≠ 0) (hne1 : rr ≠ 0)
    (err : rr = nn / (xx * (pp - nn * tv) / tw - nn)) :
    nn * deriv (fun nn ↦ nn / (xx * (pp - nn * tv) / tw - nn)) nn / rr = 1 + (1 + xx * tv / tw) * rr := by
  subst err
  have hder : HasDerivAt (fun nn ↦ nn / (xx * (pp - nn * tv) / tw - nn)) _ nn :=
    (hasDerivAt_id' _).fun_div ((((((hasDerivAt_id' _).mul_const tv).const_sub pp).const_mul xx).div_const tw).fun_sub (hasDerivAt_id' _)) hne
  rw [hder.deriv]
  grind

/-- The logarithmic derivative of the ion-to-atom ratio with respect to the pressure, at fixed electron density, seed fraction and temperatures, is −(1 + (1 + xx·T_e/T_h)·rr). -/
theorem ion_atom_ratio_log_deriv_pressure (nn xx pp tw tv rr : ℝ) (hnn : 0 < nn) (hxx : 0 < xx) (hpp : 0 < pp) (htw : 0 < tw)
    (htv : 0 < tv) (hne : xx * (pp - nn * tv) / tw - nn ≠ 0) (hne1 : rr ≠ 0)
    (err : rr = nn / (xx * (pp - nn * tv) / tw - nn)) :
    pp * deriv (fun pp ↦ nn / (xx * (pp - nn * tv) / tw - nn)) pp / rr = -(1 + (1 + xx * tv / tw) * rr) := by
  subst err
  have hder : HasDerivAt (fun pp ↦ nn / (xx * (pp - nn * tv) / tw - nn)) _ pp :=
    (hasDerivAt_const _ nn).fun_div (((((hasDerivAt_id' _).sub_const (nn * tv)).const_mul xx).div_const tw).sub_const nn) hne
  rw [hder.deriv]
  grind

/-- The logarithmic derivative of the ion-to-atom ratio with respect to the heavy-particle thermal energy kT_h, at fixed electron density, seed fraction, pressure and electron temperature, is 1 + rr. -/
theorem ion_atom_ratio_log_deriv_heavy_temperature (nn xx pp tw tv rr : ℝ) (hnn : 0 < nn) (hxx : 0 < xx) (hpp : 0 < pp) (htw : 0 < tw)
    (htv : 0 < tv) (hne : xx * (pp - nn * tv) / tw - nn ≠ 0) (hne1 : rr ≠ 0)
    (err : rr = nn / (xx * (pp - nn * tv) / tw - nn)) :
    tw * deriv (fun tw ↦ nn / (xx * (pp - nn * tv) / tw - nn)) tw / rr = 1 + rr := by
  subst err
  have hder : HasDerivAt (fun tw ↦ nn / (xx * (pp - nn * tv) / tw - nn)) _ tw :=
    (hasDerivAt_const _ nn).fun_div (((hasDerivAt_const _ (xx * (pp - nn * tv))).fun_div (hasDerivAt_id' _) (by positivity)).sub_const nn) hne
  rw [hder.deriv]
  grind

/-- The logarithmic derivative of the ion-to-atom ratio with respect to the seed fraction, at fixed electron density, pressure and temperatures, is −(1 + rr). -/
theorem ion_atom_ratio_log_deriv_seed_fraction (nn xx pp tw tv rr : ℝ) (hnn : 0 < nn) (hxx : 0 < xx) (hpp : 0 < pp) (htw : 0 < tw)
    (htv : 0 < tv) (hne : xx * (pp - nn * tv) / tw - nn ≠ 0) (hne1 : rr ≠ 0)
    (err : rr = nn / (xx * (pp - nn * tv) / tw - nn)) :
    xx * deriv (fun xx ↦ nn / (xx * (pp - nn * tv) / tw - nn)) xx / rr = -(1 + rr) := by
  subst err
  have hder : HasDerivAt (fun xx ↦ nn / (xx * (pp - nn * tv) / tw - nn)) _ xx :=
    (hasDerivAt_const _ nn).fun_div ((((hasDerivAt_id' _).mul_const (pp - nn * tv)).div_const tw).sub_const nn) hne
  rw [hder.deriv]
  grind

/-- The logarithmic derivative of the ion-to-atom ratio with respect to the electron thermal energy kT_e, at fixed electron density, seed fraction, pressure and heavy-particle temperature, is (xx·T_e/T_h)·rr. -/
theorem ion_atom_ratio_log_deriv_electron_temperature (nn xx pp tw tv rr : ℝ) (hnn : 0 < nn) (hxx : 0 < xx) (hpp : 0 < pp) (htw : 0 < tw)
    (htv : 0 < tv) (hne : xx * (pp - nn * tv) / tw - nn ≠ 0) (hne1 : rr ≠ 0)
    (err : rr = nn / (xx * (pp - nn * tv) / tw - nn)) :
    tv * deriv (fun tv ↦ nn / (xx * (pp - nn * tv) / tw - nn)) tv / rr = xx * tv / tw * rr := by
  subst err
  have hder : HasDerivAt (fun tv ↦ nn / (xx * (pp - nn * tv) / tw - nn)) _ tv :=
    (hasDerivAt_const _ nn).fun_div ((((((hasDerivAt_id' _).const_mul nn).const_sub pp).const_mul xx).div_const tw).sub_const nn) hne
  rw [hder.deriv]
  field_simp
  ring

/-- One minus the ratio of the two-temperature variance of a relative-velocity component to its value with both species at T_e equals ml/(ml + mh) times (1 − T_h/T_e). -/
theorem relative_velocity_variance_fractional_difference (ml mh t1 t2 : ℝ) (hml : 0 < ml) (hmh : 0 < mh) (ht1 : 0 < t1) (ht2 : 0 < t2) :
    1 - (t1 / ml + t2 / mh) / (t1 * (1 / ml + 1 / mh)) = ml / (ml + mh) * (1 - t2 / t1) := by
  field_simp
  ring

end IonToAtomRatioAndRelative
